import Mathlib

/-!
# Temperature ripple in a plate above a patterned heater

A plate of thickness dd and constant conductivity kk has no internal heat source. A heater sends a steady flux into its underside, z = 0: a uniform part plus the ripple qq·cos(w·x), where x runs along the plate and w is 2π divided by the pattern's period.

The top, z = dd, loses heat by radiation and to a gas. Here tt is the surface temperature, ee the emissivity, sg the Stefan–Boltzmann constant, tw the temperature of the black surroundings, gg the gas-side heat transfer coefficient and tg the gas temperature. The loss coefficient hh is the derivative of the lost flux with respect to tt at the mean surface temperature.

The temperature ripple is the deviation from the mean profile, with the loss linearised. Its amplitude at the top is qq/D, with D = kk·w·sinh(w·dd) + hh·cosh(w·dd).
-/

open Real

namespace TemperatureRippleInAPlateAbove

/-- The derivative of the flux lost from the top surface with respect to the surface temperature is the sum of a radiative term, 4·ee·sg·tt³, and the gas-side coefficient gg. -/
theorem deriv_surface_loss_flux (tt ee sg gg tw tg : ℝ) (htt : 0 < tt) (hee : 0 < ee) (hsg : 0 < sg) (hgg : 0 < gg)
    (htw : 0 < tw) (htg : 0 < tg) :
    deriv (fun tt ↦ ee * sg * (tt ^ 4 - tw ^ 4) + gg * (tt - tg)) tt = 4 * ee * sg * tt ^ 3 + gg := by
  have hder : HasDerivAt (fun tt ↦ ee * sg * (tt ^ 4 - tw ^ 4) + gg * (tt - tg)) _ tt :=
    ((((hasDerivAt_id' _).fun_pow 4).sub_const (tw ^ 4)).const_mul (ee * sg)).fun_add (((hasDerivAt_id' _).sub_const tg).const_mul gg)
  rw [hder.deriv]
  ring

/-- At the underside, the conductive flux of the temperature ripple into the plate equals the ripple of the heater flux. -/
theorem ripple_flux_at_underside_eq_heater_ripple (x kk hh dd qq w : ℝ) (hx : 0 < x) (hkk : 0 < kk) (hhh : 0 < hh) (hdd : 0 < dd)
    (hqq : 0 < qq) (hw : 0 < w) :
    (-kk) * deriv (fun z ↦ qq / (kk * w * sinh (w * dd) + hh * cosh (w * dd)) * (cosh (w * (dd - z)) + hh / (kk * w) * sinh (w * (dd - z))) * cos (w * x)) 0 = qq * cos (w * x) := by
  have hder : HasDerivAt (fun z ↦ qq / (kk * w * sinh (w * dd) + hh * cosh (w * dd)) * (cosh (w * (dd - z)) + hh / (kk * w) * sinh (w * (dd - z))) * cos (w * x)) _ 0 :=
    (((((hasDerivAt_id' _).const_sub dd).const_mul w).cosh.fun_add ((((hasDerivAt_id' _).const_sub dd).const_mul w).sinh.const_mul (hh / (kk * w)))).const_mul (qq / (kk * w * sinh (w * dd) + hh * cosh (w * dd)))).mul_const (cos (w * x))
  rw [hder.deriv]
  field_simp
  ring

/-- At the top surface, the conductive flux of the temperature ripple equals the loss coefficient times the temperature ripple there. -/
theorem ripple_flux_at_top_eq_linearised_loss (x kk hh dd qq w : ℝ) (hx : 0 < x) (hkk : 0 < kk) (hhh : 0 < hh) (hdd : 0 < dd)
    (hqq : 0 < qq) (hw : 0 < w) :
    (-kk) * deriv (fun z ↦ qq / (kk * w * sinh (w * dd) + hh * cosh (w * dd)) * (cosh (w * (dd - z)) + hh / (kk * w) * sinh (w * (dd - z))) * cos (w * x)) dd = hh * (qq / (kk * w * sinh (w * dd) + hh * cosh (w * dd)) * (cosh (w * (dd - dd)) + hh / (kk * w) * sinh (w * (dd - dd))) * cos (w * x)) := by
  have hder : HasDerivAt (fun z ↦ qq / (kk * w * sinh (w * dd) + hh * cosh (w * dd)) * (cosh (w * (dd - z)) + hh / (kk * w) * sinh (w * (dd - z))) * cos (w * x)) _ dd :=
    (((((hasDerivAt_id' _).const_sub dd).const_mul w).cosh.fun_add ((((hasDerivAt_id' _).const_sub dd).const_mul w).sinh.const_mul (hh / (kk * w)))).const_mul (qq / (kk * w * sinh (w * dd) + hh * cosh (w * dd)))).mul_const (cos (w * x))
  rw [hder.deriv]
  simp only [Real.sinh_eq, Real.cosh_eq, Real.tanh_eq_sinh_div_cosh]
  field_simp
  ring

/-- This gives the derivative of D, the denominator of the surface ripple amplitude, with respect to the wavenumber w of the heater pattern. -/
theorem deriv_amplitude_denominator_wavenumber (kk hh dd w : ℝ) (hkk : 0 < kk) (hhh : 0 < hh) (hdd : 0 < dd) (hw : 0 < w) :
    deriv (fun w ↦ kk * w * sinh (w * dd) + hh * cosh (w * dd)) w = (kk + hh * dd) * sinh (w * dd) + kk * w * dd * cosh (w * dd) := by
  have hder : HasDerivAt (fun w ↦ kk * w * sinh (w * dd) + hh * cosh (w * dd)) _ w :=
    (((hasDerivAt_id' _).const_mul kk).fun_mul ((hasDerivAt_id' _).mul_const dd).sinh).fun_add (((hasDerivAt_id' _).mul_const dd).cosh.const_mul hh)
  rw [hder.deriv]
  ring

/-- This gives the derivative of D, the denominator of the surface ripple amplitude, with respect to the plate thickness dd. -/
theorem deriv_amplitude_denominator_thickness (kk hh dd w : ℝ) (hkk : 0 < kk) (hhh : 0 < hh) (hdd : 0 < dd) (hw : 0 < w) :
    deriv (fun dd ↦ kk * w * sinh (w * dd) + hh * cosh (w * dd)) dd = kk * w ^ 2 * cosh (w * dd) + hh * w * sinh (w * dd) := by
  have hder : HasDerivAt (fun dd ↦ kk * w * sinh (w * dd) + hh * cosh (w * dd)) _ dd :=
    (((hasDerivAt_id' _).const_mul w).sinh.const_mul (kk * w)).fun_add (((hasDerivAt_id' _).const_mul w).cosh.const_mul hh)
  rw [hder.deriv]
  ring

end TemperatureRippleInAPlateAbove
